import Mathlib

/-!
# Trap distribution from the photocurrent exponent of a semiconductor

In an amorphous semiconductor film, the trap density falls with depth E below the mobility edge as exp(−E/(kX)), where k is the Boltzmann constant and X is the characteristic temperature of the traps. Free electrons recombine at positive centres whose density equals that of the trapped electrons. At temperature T < X and fixed voltage, the photocurrent is then taken to vary as the power g of the generation rate, with g = X/(T + X), so that X = gT/(1 − g). The symbols u1, u2, u3 and u4 are the decimal logarithms of the photocurrents at four generation rates, each ten times the one before. Their least-squares slope, (3(u4 − u1) + u3 − u2)/10, is the measured g. The symbols a and b are the standard errors of two independent values of X, found at different temperatures.
-/

open Real

namespace TrapDistributionFromThePhotocurrentExponent

/-- Inserting the exponent g = X/(T + X) into gT/(1 − g) gives back the characteristic temperature X of the traps. -/
theorem trap_temperature_recovered_from_exponent (T X : ℝ) (hT : 0 < T) (hX : 0 < X) (hne : 1 - X / (T + X) ≠ 0) :
    X / (T + X) * T / (1 - X / (T + X)) = X := by
  grind

/-- The squares of the partial derivatives of the least-squares slope with respect to the four logarithms of the photocurrent add up to 1/5. -/
theorem sum_sq_slope_sensitivities_eq_one_fifth (u1 u2 u3 u4 : ℝ) :
    (deriv (fun u1 ↦ (3 * (u4 - u1) + u3 - u2) / 10) u1) ^ 2 + (deriv (fun u2 ↦ (3 * (u4 - u1) + u3 - u2) / 10) u2) ^ 2 + (deriv (fun u3 ↦ (3 * (u4 - u1) + u3 - u2) / 10) u3) ^ 2 + (deriv (fun u4 ↦ (3 * (u4 - u1) + u3 - u2) / 10) u4) ^ 2 = 1 / 5 := by
  have hder1 : HasDerivAt (fun u1 ↦ (3 * (u4 - u1) + u3 - u2) / 10) _ u1 :=
    (((((hasDerivAt_id' _).const_sub u4).const_mul 3).add_const u3).sub_const u2).div_const 10
  have hder2 : HasDerivAt (fun u2 ↦ (3 * (u4 - u1) + u3 - u2) / 10) _ u2 :=
    ((hasDerivAt_id' _).const_sub (3 * (u4 - u1) + u3)).div_const 10
  have hder3 : HasDerivAt (fun u3 ↦ (3 * (u4 - u1) + u3 - u2) / 10) _ u3 :=
    (((hasDerivAt_id' _).const_add (3 * (u4 - u1))).sub_const u2).div_const 10
  have hder4 : HasDerivAt (fun u4 ↦ (3 * (u4 - u1) + u3 - u2) / 10) _ u4 :=
    (((((hasDerivAt_id' _).sub_const u1).const_mul 3).add_const u3).sub_const u2).div_const 10
  rw [hder1.deriv, hder2.deriv, hder3.deriv, hder4.deriv]
  ring

/-- The derivative of the characteristic temperature gT/(1 − g) with respect to the exponent g, at fixed T, is T/(1 − g)². -/
theorem deriv_trap_temperature_wrt_exponent (g T : ℝ) (hg : 0 < g) (hT : 0 < T) (hne : 1 - g ≠ 0) (hne1 : (1 - g) ^ 2 ≠ 0) :
    deriv (fun g ↦ g * T / (1 - g)) g = T / (1 - g) ^ 2 := by
  have hder : HasDerivAt (fun g ↦ g * T / (1 - g)) _ g :=
    ((hasDerivAt_id' _).mul_const T).fun_div ((hasDerivAt_id' _).const_sub 1) hne
  rw [hder.deriv]
  ring

/-- The derivative of the characteristic temperature gT/(1 − g) with respect to the measurement temperature T, at fixed exponent g, is g/(1 − g). -/
theorem deriv_trap_temperature_wrt_temperature (g T : ℝ) (hg : 0 < g) (hT : 0 < T) (hne : 1 - g ≠ 0) :
    deriv (fun T ↦ g * T / (1 - g)) T = g / (1 - g) := by
  have hder : HasDerivAt (fun T ↦ g * T / (1 - g)) _ T :=
    ((hasDerivAt_id' _).const_mul g).div_const (1 - g)
  rw [hder.deriv]
  ring

/-- For a fixed characteristic temperature X, the derivative of the exponent X/(T + X) with respect to the temperature T is −X/(T + X)². -/
theorem deriv_exponent_wrt_temperature (T X : ℝ) (hT : 0 < T) (hX : 0 < X) :
    deriv (fun T ↦ X / (T + X)) T = (-X) / (T + X) ^ 2 := by
  have hder : HasDerivAt (fun T ↦ X / (T + X)) _ T :=
    (hasDerivAt_const _ X).fun_div ((hasDerivAt_id' _).add_const X) (by positivity)
  rw [hder.deriv]
  ring

/-- When the two values of X are averaged with the weights b²/(a² + b²) for the first and the remainder for the second, the variance of the mean is 1/(1/a² + 1/b²). -/
theorem variance_of_inverse_variance_weighted_mean (a b : ℝ) (ha : 0 < a) (hb : 0 < b) :
    (b ^ 2 / (a ^ 2 + b ^ 2)) ^ 2 * a ^ 2 + (1 - b ^ 2 / (a ^ 2 + b ^ 2)) ^ 2 * b ^ 2 = 1 / (1 / a ^ 2 + 1 / b ^ 2) := by
  field_simp
  ring

end TrapDistributionFromThePhotocurrentExponent
